import Mathlib

/-!
# Electrothermal feedback in a voltage-biased transition-edge sensor

A transition-edge sensor is a superconducting film at uniform temperature T, held at constant voltage Vs and thermally linked to a cold bath. Its resistance R depends only on T, with logarithmic slope α = T·d(ln R)/dT; the Joule power is Vs²/R. The first theorem takes a logistic transition, R(T) = Rz/(1 + exp(−a(T − Tz))), where Rz is the high-temperature limit of the resistance, Tz the transition midpoint and a the steepness (an inverse temperature).

The second theorem concerns the small temperature departure δT from the steady state, at time t after a photon deposits energy Es instantaneously. Cq is the heat capacity, Gq the link's differential thermal conductance, and Lq the loop gain, α times the Joule power divided by Gq·T, all at the steady state. The linearised heat balance, taken as given, is Cq·dδT/dt = −Gq(1 + Lq)·δT. All variables are positive.
-/

open Real

namespace ElectrothermalFeedbackInAVoltageBiased

/-- For the logistic resistance curve at constant voltage, the derivative of the Joule power P = Vs²/R(T) with respect to temperature equals −αP/T, where α = T·d(ln R)/dT. -/
theorem joule_power_temperature_derivative_for_logistic_transition (T Tz Vs Rz a : ℝ) (hT : 0 < T) (hTz : 0 < Tz) (hVs : 0 < Vs) (hRz : 0 < Rz) (ha : 0 < a) :
    deriv (fun T ↦ Vs ^ 2 * (1 + exp ((-a) * (T - Tz))) / Rz) T = (-(T * deriv (fun T ↦ log (Rz / (1 + exp ((-a) * (T - Tz))))) T)) * (Vs ^ 2 * (1 + exp ((-a) * (T - Tz))) / Rz) / T := by
  have hder1 : HasDerivAt (fun T ↦ Vs ^ 2 * (1 + exp ((-a) * (T - Tz))) / Rz) _ T :=
    (((((hasDerivAt_id' _).sub_const Tz).const_mul (-a)).exp.const_add 1).const_mul (Vs ^ 2)).div_const Rz
  have hder2 : HasDerivAt (fun T ↦ log (Rz / (1 + exp ((-a) * (T - Tz))))) _ T :=
    ((hasDerivAt_const _ Rz).fun_div ((((hasDerivAt_id' _).sub_const Tz).const_mul (-a)).exp.const_add 1) (by positivity)).log (by positivity)
  rw [hder1.deriv, hder2.deriv]
  field_simp
  ring

/-- The temperature pulse δT(t) = (Es/Cq)·exp(−t/τ), with decay time τ = (Cq/Gq)/(1 + Lq), satisfies the linearised heat balance Cq·dδT/dt = −Gq(1 + Lq)·δT for t > 0. -/
theorem exponential_pulse_solves_linearised_heat_balance (Cq Gq Lq Es t : ℝ) (hCq : 0 < Cq) (hGq : 0 < Gq) (hLq : 0 < Lq) (hEs : 0 < Es)
    (ht : 0 < t) :
    Cq * deriv (fun t ↦ Es / Cq * exp ((-t) / (Cq / Gq / (1 + Lq)))) t = (-Gq) * (1 + Lq) * Es / Cq * exp ((-t) / (Cq / Gq / (1 + Lq))) := by
  have hder : HasDerivAt (fun t ↦ Es / Cq * exp ((-t) / (Cq / Gq / (1 + Lq)))) _ t :=
    ((hasDerivAt_id' _).fun_neg.div_const (Cq / Gq / (1 + Lq))).exp.const_mul (Es / Cq)
  rw [hder.deriv]
  field_simp

end ElectrothermalFeedbackInAVoltageBiased
